import Mathlib

/-!
# Fastest crystal growth in an undercooled melt: reduced undercooling and a slope in the peak condition

A planar crystal front advances into an undercooled melt at speed u ∝ exp[−ξB/(T − T₀)]·(1 − exp(−g)). The premises are detailed balance, equal heat capacities of melt and crystal, Vogel–Fulcher–Tammann viscosity η ∝ exp[B/(T − T₀)], and fractional Stokes–Einstein transport proportional to η^(−ξ). The driving force is g = (ΔHₘ/R)(1/T − 1/Tₘ), with enthalpy of melting ΔHₘ and gas constant R.

In the theorems, Ts is the front temperature T, Tvs the Vogel temperature T₀, and Tms the melting temperature Tₘ. The variable v is g, l is the transport number λ = ξBTₘ/[T₀(Tₘ − T₀)], and q is the driving-force number γ = (ΔHₘ/R)(1/T₀ − 1/Tₘ). Growth is fastest where g = ln[1 + (γ/λ)(1 − g/γ)²]; this peak condition is taken as given.
-/

open Real

namespace FastestCrystalGrowthInAnUndercooled

/-- With the reduced undercooling y = (1/T − 1/Tₘ)/(1/T₀ − 1/Tₘ) and a = (Tₘ − T₀)/T₀, the front temperature is recovered as T = Tₘ/(1 + ay), for positive temperatures and nonzero denominators. -/
theorem temperature_from_reduced_undercooling (Tvs Ts Tms : ℝ) (hTvs : 0 < Tvs) (hTs : 0 < Ts) (hTms : 0 < Tms)
    (hne : 1 + (Tms - Tvs) / Tvs * (1 / Ts - 1 / Tms) / (1 / Tvs - 1 / Tms) ≠ 0)
    (hne1 : 1 / Tvs - 1 / Tms ≠ 0) :
    Tms / (1 + (Tms - Tvs) / Tvs * (1 / Ts - 1 / Tms) / (1 / Tvs - 1 / Tms)) = Ts := by
  grind

/-- For positive λ and γ, the right-hand side of the peak condition, ln[1 + (γ/λ)(1 − g/γ)²], has derivative −2/(λ + γ) with respect to the driving force g at g = 0. -/
theorem peak_condition_rhs_slope_at_zero_driving_force (l q : ℝ) (hl : 0 < l) (hq : 0 < q) :
    deriv (fun v ↦ log (1 + q / l * (1 - v / q) ^ 2)) 0 = (-2) / (l + q) := by
  have hder : HasDerivAt (fun v ↦ log (1 + q / l * (1 - v / q) ^ 2)) _ 0 :=
    ((((((hasDerivAt_id' _).div_const q).const_sub 1).fun_pow 2).const_mul (q / l)).const_add 1).log (by positivity)
  rw [hder.deriv]
  grind

end FastestCrystalGrowthInAnUndercooled
